import Mathlib

/-!
# Blade test of bonded wafers with opposing natural bow

A blade of thickness h separates two bonded wafers, whose opened arms are mirror images. L is the distance from the crack tip to the front edge of the blade, B the bending stiffness of each arm per unit width, and k its natural curvature, positive if the free arm curls away from the bond. G is the energy released per unit of newly opened area at fixed h. Slopes are small, shear is neglected, the bonded part is flat, and the frictionless blade touches the arms only at its front edge.

For a wafer with a thin layer under tension on its bonded face, q is the curvature, positive for bending away from the bond, th the wafer thickness, and m the layer's tensile stress times its thickness. The layer has constant tension and no bending stiffness of its own.
-/

open Real

namespace BladeTestOfBondedWafersWith

/-- If the blade pushes each arm with the force 3B(h − kL²)/(2L³) per unit width, the natural curvature plus the moment at the crack tip divided by B equals 3h/(2L²) − k/2. -/
theorem crack_tip_curvature_from_blade_force (L h B k : ℝ) (hL : 0 < L) (hh : 0 < h) (hB : 0 < B) :
    k + 3 * B * (h - k * L ^ 2) / (2 * L ^ 3) * (L - 0) / B = 3 * h / (2 * L ^ 2) - k / 2 := by
  field_simp
  ring

/-- At h = kL², where the blade force is zero, the energy release rate B(3h/(2L²) − k/2)² equals Bk². -/
theorem energy_release_rate_at_zero_blade_force (L B k : ℝ) (hL : 0 < L) (hB : 0 < B) :
    B * (3 * (k * L ^ 2) / (2 * L ^ 2) - k / 2) ^ 2 = B * k ^ 2 := by
  field_simp
  ring

/-- At fixed blade thickness, the derivative of the energy release rate B(3h/(2L²) − k/2)² with respect to L is −(6Bh/L³)(3h/(2L²) − k/2). -/
theorem deriv_energy_release_rate_wrt_crack_length (L h B k : ℝ) (hL : 0 < L) (hh : 0 < h) (hB : 0 < B) :
    deriv (fun L ↦ B * (3 * h / (2 * L ^ 2) - k / 2) ^ 2) L = (-6) * B * h / L ^ 3 * (3 * h / (2 * L ^ 2) - k / 2) := by
  have hder : HasDerivAt (fun L ↦ B * (3 * h / (2 * L ^ 2) - k / 2) ^ 2) _ L :=
    ((((hasDerivAt_const _ (3 * h)).fun_div (((hasDerivAt_id' _).fun_pow 2).const_mul 2) (by positivity)).sub_const (k / 2)).fun_pow 2).const_mul B
  rw [hder.deriv]
  grind

/-- The energy release rate G = B(3h/(2L²) − k/2)² equals the straight-arm value 9Bh²/(4L⁴) times the factor (1 − kL²/(3h))². -/
theorem energy_release_rate_eq_straight_arm_value_mul_bow_factor (L h B k G : ℝ) (hL : 0 < L) (hh : 0 < h) (hB : 0 < B)
    (eG : G = B * (3 * h / (2 * L ^ 2) - k / 2) ^ 2) :
    G = 9 * B * h ^ 2 / (4 * L ^ 4) * (1 - k * L ^ 2 / (3 * h)) ^ 2 := by
  subst eG
  field_simp
  ring

/-- The curvature-dependent energy per unit area of the coated wafer, Bq²/2 from bending plus m·th·q/2 from stretching the layer, equals (B/2)(q + m·th/(2B))² minus the constant (m·th)²/(8B). -/
theorem coated_wafer_energy_complete_square (B q m th : ℝ) (hB : 0 < B) (hm : 0 < m) (hth : 0 < th) :
    B * q ^ 2 / 2 + m * th * q / 2 = B / 2 * (q + m * th / (2 * B)) ^ 2 - (m * th) ^ 2 / (8 * B) := by
  field_simp
  ring

end BladeTestOfBondedWafersWith
